import Mathlib

/-!
# Collected fraction and mean delay of electrons diffusing to a junction

At t = 0, avalanche light generates electrons in a uniform, field-free p-type substrate z > 0 with the normalized depth profile a·exp(−az), where a is the absorption coefficient. The electrons have constant diffusivity D and lifetime Ts (low injection). A laterally unbounded junction at z = 0 absorbs them, causing delayed cross-talk. The dimensionless parameter k = a√(D·Ts) is the absorption coefficient times the diffusion length.

The Laplace transform in time of the arrival rate per generated electron is taken as given: J̃(s) = k/(k + √(1 + s·Ts)), where s is the Laplace variable. Its value at s = 0 is the fraction of electrons collected, and −d(ln J̃)/ds at s = 0 is the mean delay of the collected electrons. In the theorems, Ts and k are positive and log is the natural logarithm.
-/

open Real

namespace CollectedFractionAndMeanDelayOf

/-- At s = 0, the Laplace transform of the arrival rate, which there gives the collected fraction, equals k/(1 + k). -/
theorem collected_fraction_from_transform_at_zero (Ts k : ℝ) (hTs : 0 < Ts) (hk : 0 < k) (hne : k + √(1 + 0 * Ts) ≠ 0) :
    k / (k + √(1 + 0 * Ts)) = k / (1 + k) := by
  simp
  ring

/-- Minus the derivative with respect to s of the logarithm of the transformed arrival rate at s = 0, which gives the mean delay of the collected electrons, equals Ts/(2(1 + k)). -/
theorem mean_delay_from_log_derivative_of_transform (Ts k : ℝ) (hTs : 0 < Ts) (hk : 0 < k) (hne : k + √(1 + 0 * Ts) ≠ 0) :
    -deriv (fun s ↦ log (k / (k + √(1 + s * Ts)))) 0 = Ts / (2 * (1 + k)) := by
  have hder : HasDerivAt (fun s ↦ log (k / (k + √(1 + s * Ts)))) _ 0 :=
    ((hasDerivAt_const _ k).fun_div (((((hasDerivAt_id' _).mul_const Ts).const_add 1).sqrt (by positivity)).const_add k) (by positivity)).log (by positivity)
  rw [hder.deriv]
  grind

end CollectedFractionAndMeanDelayOf
